import Mathlib

/-!
# Partially screened Coulomb interaction in a bulk crystal and a monolayer

Electrons in a target band repel each other through an interaction screened by all transitions outside that band, the rest space. In the random-phase approximation without local fields, a polarization P turns a bare interaction v into v/(1 − vP). Here p1 is minus the rest-space polarization and p2 is minus the target-band polarization. For a gapped rest space at zero temperature and small wave number k, the rest-space polarization is taken as −chi·k², with chi defined per volume in a bulk crystal and per area in a sheet. With g = e²/(4πε₀), the bare interaction is 4πg/k² in the bulk and 2πg/(kap·k) for a zero-thickness sheet in a medium of relative permittivity kap. The sheet's screening length is r₀ = 2π·g·chi, and dd is the spacing of stacked sheets. All variables are positive. The theorems are algebraic identities between these expressions.
-/

open Real

namespace PartiallyScreenedCoulombInteractionInA

/-- Screening v first by the rest space and then by the target band gives the same interaction as screening it once by the sum of the two polarizations. -/
theorem two_step_screening_eq_screening_by_total_polarization (v p1 p2 : ℝ) (hv : 0 < v) (hp1 : 0 < p1) (hp2 : 0 < p2) :
    v / (1 + v * p1) / (1 + p2 * v / (1 + v * p1)) = v / (1 + v * (p1 + p2)) := by
  field_simp
  ring

/-- In a bulk crystal, screening 4πg/k² by the polarization −chi·k² divides it by the constant ε_r = 1 + 4π·g·chi. -/
theorem bulk_screening_divides_coulomb_by_constant (k g chi : ℝ) (hk : 0 < k) (hg : 0 < g) (hchi : 0 < chi) :
    4 * π * g / k ^ 2 / (1 + 4 * π * g / k ^ 2 * chi * k ^ 2) = 4 * π * g / ((1 + 4 * π * g * chi) * k ^ 2) := by
  field_simp

/-- In a sheet, screening 2πg/(kap·k) by the polarization −chi·k² gives 2πg/[k(kap + r₀k)], with r₀ = 2π·g·chi. -/
theorem sheet_screened_interaction_in_terms_of_screening_length (k g chi kap : ℝ) (hk : 0 < k) (hg : 0 < g) (hchi : 0 < chi) (hkap : 0 < kap) :
    2 * π * g / (kap * k) / (1 + 2 * π * g / (kap * k) * chi * k ^ 2) = 2 * π * g / (k * (kap + 2 * π * g * chi * k)) := by
  field_simp

/-- For a sheet coefficient chi, the bulk expression for ε_r evaluated with the per-volume coefficient chi/dd equals 1 + 2r₀/dd, with r₀ = 2π·g·chi. -/
theorem stack_permittivity_in_terms_of_screening_length (g chi dd : ℝ) (hg : 0 < g) (hchi : 0 < chi) (hdd : 0 < dd) :
    1 + 4 * π * g * chi / dd = 1 + 2 * (2 * π * g * chi) / dd := by
  ring

end PartiallyScreenedCoulombInteractionInA
